import Mathlib

/-!
# Steady Concentration Profile in a LiCoO₂ Film at Constant Current

Lithium is extracted at constant current from a thin LiCoO₂ film. It leaves through the electrolyte face at x = 0, while the current collector at x = Ld lets none through. Diffusion is one-dimensional, with a constant chemical diffusion coefficient Dc. Ld is the film thickness, and J is the molar flux of lithium leaving at x = 0, per unit area. All three are positive. Once the initial transient has decayed, the lithium concentration minus its mean over the film thickness has the fixed profile −J/(2·Dc·Ld)·(Ld − x)² + J·Ld/(6·Dc), where x is the distance from the electrolyte face. The theorems take this profile as given.
-/

open Real

namespace SteadyConcentrationProfileInALicoo

/-- For the parabolic concentration profile, the diffusion coefficient times the slope at the electrolyte face equals the molar flux J leaving there. -/
theorem diffusivity_mul_surface_slope_eq_flux (Dc Ld J : ℝ) (hDc : 0 < Dc) (hLd : 0 < Ld) (hJ : 0 < J) :
    Dc * deriv (fun x ↦ (-J) / (2 * Dc * Ld) * (Ld - x) ^ 2 + J * Ld / (6 * Dc)) 0 = J := by
  have hder : HasDerivAt (fun x ↦ (-J) / (2 * Dc * Ld) * (Ld - x) ^ 2 + J * Ld / (6 * Dc)) _ 0 :=
    ((((hasDerivAt_id' _).const_sub Ld).fun_pow 2).const_mul ((-J) / (2 * Dc * Ld))).add_const (J * Ld / (6 * Dc))
  rw [hder.deriv]
  field_simp
  ring

/-- At the electrolyte face, the parabolic profile has the value −J·Ld/(3·Dc), so the surface concentration lies below the mean by J·Ld/(3·Dc). -/
theorem profile_at_surface_eq_neg_flux_mul_thickness_div (Dc Ld J : ℝ) (hDc : 0 < Dc) (hLd : 0 < Ld) (hJ : 0 < J) :
    (-J) / (2 * Dc * Ld) * (Ld - 0) ^ 2 + J * Ld / (6 * Dc) = (-J) * Ld / (3 * Dc) := by
  field_simp
  ring

end SteadyConcentrationProfileInALicoo
